import Mathlib

/-!
# Metal atoms per molecule in a halide vapour of monomers and dimers

A metal halide vapour is an ideal mixture of the monomer MXₙ and the dimer M₂X₂ₙ, in equilibrium at uniform temperature and without condensation. Their partial pressures obey p₂ = Kp₁², where K is the dimerisation constant (an inverse pressure), and add up to P = p₁ + p₂. Hence p₁ = (√(1 + 4KP) − 1)/(2K). The mean number of metal atoms per halide molecule is ν = (p₁ + 2p₂)/P = 2 − p₁/P.

In the theorems, x is the dimensionless product KP, and u stands for √(1 + 4x), so that ν = 2u/(u + 1). Physically u > 1; the identities in u are stated for all u > 0. The function log is the natural logarithm. By the chain rule, the logarithmic slope of ν is d ln ν/d ln x = (u − 1)/(2u²).
-/

open Real

namespace MetalAtomsPerMoleculeInA

/-- For x = KP > 0, the mean number of metal atoms per halide molecule, 2 − (√(1 + 4x) − 1)/(2x), equals 2√(1 + 4x)/(1 + √(1 + 4x)). -/
theorem metal_atoms_per_molecule_closed_form (x : ℝ) (hx : 0 < x) :
    2 - (√(1 + 4 * x) - 1) / (2 * x) = 2 * √(1 + 4 * x) / (1 + √(1 + 4 * x)) := by
  grind

/-- For u > 0, the derivative of ln ν = ln(2u/(u + 1)) with respect to u is 1/(u(u + 1)). -/
theorem deriv_log_metal_atoms_per_molecule (u : ℝ) (hu : 0 < u) :
    deriv (fun u ↦ log (2 * u / (u + 1))) u = 1 / (u * (u + 1)) := by
  have hder : HasDerivAt (fun u ↦ log (2 * u / (u + 1))) _ u :=
    (((hasDerivAt_id' _).const_mul 2).fun_div ((hasDerivAt_id' _).add_const 1) (by positivity)).log (by positivity)
  rw [hder.deriv]
  field_simp
  ring

/-- For u > 0, the expression (u − 1)/(2u²) for the logarithmic slope d ln ν/d ln x equals 1/8 − (u − 2)²/(8u²). -/
theorem log_slope_eq_one_eighth_sub_square (u : ℝ) (hu : 0 < u) :
    (u - 1) / (2 * u ^ 2) = 1 / 8 - (u - 2) ^ 2 / (8 * u ^ 2) := by
  field_simp
  ring

end MetalAtomsPerMoleculeInA
